import Mathlib

/-!
# Maxwell's curl equations for the π-polarised wave in a uniaxial crystal

A plane light wave travels through a transparent, non-magnetic, optically inactive uniaxial crystal whose optic axis lies along z. In the π configuration the wave runs along x, with its electric field along z and its magnetic field along −y:

E_z = Ea·cos(w·(n·x/cs − t)),
B_y = −(n/cs)·Ea·cos(w·(n·x/cs − t)).

Here x is the position along the direction of travel, t the time, w the angular frequency, Ea the amplitude of the electric field and cs the speed of light in vacuum. The symbol n is the refractive index of this wave, the extraordinary index, and n² is the relative permittivity along z. Units are SI. Both theorems take x, t, w, n, cs and Ea to be positive real numbers.
-/

open Real

namespace MaxwellSCurlEquationsForThe

/-- The fields of the π wave satisfy ∂E_z/∂x = ∂B_y/∂t, the y component of Faraday's law. -/
theorem pi_wave_satisfies_faraday_law (x t w n cs Ea : ℝ) (hx : 0 < x) (ht : 0 < t) (hw : 0 < w) (hn : 0 < n) (hcs : 0 < cs)
    (hEa : 0 < Ea) :
    deriv (fun x ↦ Ea * cos (w * (n * x / cs - t))) x = deriv (fun t ↦ (-(n / cs)) * Ea * cos (w * (n * x / cs - t))) t := by
  have hder1 : HasDerivAt (fun x ↦ Ea * cos (w * (n * x / cs - t))) _ x :=
    (((((hasDerivAt_id' _).const_mul n).div_const cs).sub_const t).const_mul w).cos.const_mul Ea
  have hder2 : HasDerivAt (fun t ↦ (-(n / cs)) * Ea * cos (w * (n * x / cs - t))) _ t :=
    (((hasDerivAt_id' _).const_sub (n * x / cs)).const_mul w).cos.const_mul ((-(n / cs)) * Ea)
  rw [hder1.deriv, hder2.deriv]
  ring

/-- The fields of the π wave satisfy ∂B_y/∂x = (n²/cs²)·∂E_z/∂t, the z component of the Ampère–Maxwell law with relative permittivity n² along z. -/
theorem pi_wave_satisfies_ampere_maxwell_law (x t w n cs Ea : ℝ) (hx : 0 < x) (ht : 0 < t) (hw : 0 < w) (hn : 0 < n) (hcs : 0 < cs)
    (hEa : 0 < Ea) :
    deriv (fun x ↦ (-(n / cs)) * Ea * cos (w * (n * x / cs - t))) x = n ^ 2 / cs ^ 2 * deriv (fun t ↦ Ea * cos (w * (n * x / cs - t))) t := by
  have hder1 : HasDerivAt (fun x ↦ (-(n / cs)) * Ea * cos (w * (n * x / cs - t))) _ x :=
    (((((hasDerivAt_id' _).const_mul n).div_const cs).sub_const t).const_mul w).cos.const_mul ((-(n / cs)) * Ea)
  have hder2 : HasDerivAt (fun t ↦ Ea * cos (w * (n * x / cs - t))) _ t :=
    (((hasDerivAt_id' _).const_sub (n * x / cs)).const_mul w).cos.const_mul Ea
  rw [hder1.deriv, hder2.deriv]
  ring

end MaxwellSCurlEquationsForThe
